import Mathlib

/-!
# Charge-sharing droop of a reservoir capacitor switched onto a load

A reservoir capacitor cd at voltage v0 is switched onto an empty load capacitor cs. Both are constant, leak-free and grounded; ct = cd+cs, cr = cd·cs/ct. The droop is the reservoir's fractional voltage drop, xx its limit. Without supply, the droop settles at ds = cs/ct, and Uq is the electrostatic energy after transferring charge qq. For a load split into capacitances ca, cb, these hold charges qa, qb and the reservoir holds qc.

For transients, the switch is a resistance rr and tv is time since closing. A supply at v0 may feed the reservoir through inductance lp and resistance rp in series, initially without current. The Laplace variable sv is taken real and positive; pp = sv·rr·cr. The droop's transforms with and without supply are dhat and dopen; ghat is the transfer function from (supply current)/v0 to droop reduction.
-/

open Real

namespace ChargeSharingDroopOfAReservoir

/-- The electrostatic energy of the two capacitors equals the initial energy cd·v0²/2, minus v0·qq, plus qq²/(2·cr). -/
theorem energy_expanded_in_transferred_charge (cd cs v0 qq Uq ct cr : ℝ) (hcd : 0 < cd) (hcs : 0 < cs) (hv0 : 0 < v0) (hqq : 0 < qq)
    (eUq : Uq = (cd * v0 - qq) ^ 2 / (2 * cd) + qq ^ 2 / (2 * cs)) (ect : ct = cd + cs)
    (ecr : cr = cd * cs / ct) :
    Uq = cd * v0 ^ 2 / 2 - v0 * qq + qq ^ 2 / (2 * cr) := by
  subst ecr ect eUq
  field_simp
  ring

/-- The electrostatic energy equals (cd·v0)²/(2·ct), which does not depend on the transferred charge, plus the square term (qq − cr·v0)²/(2·cr). -/
theorem energy_as_completed_square (cd cs v0 qq Uq ct cr : ℝ) (hcd : 0 < cd) (hcs : 0 < cs) (hv0 : 0 < v0) (hqq : 0 < qq)
    (eUq : Uq = (cd * v0 - qq) ^ 2 / (2 * cd) + qq ^ 2 / (2 * cs)) (ect : ct = cd + cs)
    (ecr : cr = cd * cs / ct) :
    Uq = (cd * v0) ^ 2 / (2 * ct) + (qq - cr * v0) ^ 2 / (2 * cr) := by
  subst ecr ect eUq
  field_simp
  ring

/-- After giving up the charge cr·v0, the reservoir is at the voltage cd·v0/ct. -/
theorem reservoir_voltage_after_sharing (cd cs v0 ct cr : ℝ) (hcd : 0 < cd) (hcs : 0 < cs) (hv0 : 0 < v0) (ect : ct = cd + cs)
    (ecr : cr = cd * cs / ct) :
    v0 - cr * v0 / cd = cd * v0 / ct := by
  subst ecr ect
  field_simp
  ring

/-- After receiving the charge cr·v0, the load is at the voltage cd·v0/ct. -/
theorem load_voltage_after_sharing (cd cs v0 ct cr : ℝ) (hcd : 0 < cd) (hcs : 0 < cs) (hv0 : 0 < v0) (ect : ct = cd + cs)
    (ecr : cr = cd * cs / ct) :
    cr * v0 / cs = cd * v0 / ct := by
  subst ecr ect
  field_simp

/-- With a reservoir of capacitance cs·(1 − xx)/xx, the settled droop equals the limit xx. -/
theorem reservoir_for_settled_droop_at_limit (cs xx : ℝ) (hcs : 0 < cs) (hxx : 0 < xx) (hne : cs * (1 - xx) / xx + cs ≠ 0) :
    cs / (cs * (1 - xx) / xx + cs) = xx := by
  field_simp
  ring

/-- For a reservoir and two load capacitors, the total capacitance times twice the electrostatic energy exceeds the squared total charge by a sum over the three pairs of capacitors. Each pair contributes the product of its capacitances times the square of its voltage difference. -/
theorem split_load_energy_sum_of_squares (cd ca cb qa qb qc : ℝ) (hcd : 0 < cd) (hca : 0 < ca) (hcb : 0 < cb) (hqa : 0 < qa)
    (hqb : 0 < qb) (hqc : 0 < qc) :
    (cd + ca + cb) * (qc ^ 2 / cd + qa ^ 2 / ca + qb ^ 2 / cb) - (qa + qb + qc) ^ 2 = cd * ca * (qc / cd - qa / ca) ^ 2 + cd * cb * (qc / cd - qb / cb) ^ 2 + ca * cb * (qa / ca - qb / cb) ^ 2 := by
  field_simp
  ring

/-- The electrostatic energy of the initial state minus that after transfer of the charge cr·v0 is cr·v0²/2. -/
theorem energy_lost_in_sharing (cd cs v0 ct cr : ℝ) (hcd : 0 < cd) (hcs : 0 < cs) (hv0 : 0 < v0) (ect : ct = cd + cs)
    (ecr : cr = cd * cs / ct) :
    (cd * v0 - 0) ^ 2 / (2 * cd) + 0 ^ 2 / (2 * cs) - ((cd * v0 - cr * v0) ^ 2 / (2 * cd) + (cr * v0) ^ 2 / (2 * cs)) = cr * v0 ^ 2 / 2 := by
  subst ecr ect
  field_simp
  ring

/-- At the transferred charge 2·cr·v0, twice the settled charge, the electrostatic energy equals its initial value. -/
theorem energy_at_twice_settled_charge_equals_initial (cd cs v0 ct cr : ℝ) (hcd : 0 < cd) (hcs : 0 < cs) (hv0 : 0 < v0) (ect : ct = cd + cs)
    (ecr : cr = cd * cs / ct) :
    (cd * v0 - 2 * cr * v0) ^ 2 / (2 * cd) + (2 * cr * v0) ^ 2 / (2 * cs) = (cd * v0 - 0) ^ 2 / (2 * cd) + 0 ^ 2 / (2 * cs) := by
  subst ecr ect
  field_simp
  ring

/-- With a reservoir of capacitance cs·(2 − xx)/xx, twice the settled droop equals the limit xx. -/
theorem reservoir_for_twice_settled_droop_at_limit (cs xx : ℝ) (hcs : 0 < cs) (hxx : 0 < xx) (hne : cs * (2 - xx) / xx + cs ≠ 0) :
    2 * (cs / (cs * (2 - xx) / xx + cs)) = xx := by
  field_simp
  ring

/-- The droop's transform with supply equals the transform without supply minus ghat times dhat/(rp + sv·lp). This last factor is the transform of the supply current divided by v0. -/
theorem droop_transform_splits_into_load_and_supply_parts (cd cs rr sv lp rp ct cr dhat dopen ghat : ℝ) (hcd : 0 < cd) (hcs : 0 < cs)
    (hrr : 0 < rr) (hsv : 0 < sv) (hlp : 0 < lp) (hrp : 0 < rp) (ect : ct = cd + cs)
    (ecr : cr = cd * cs / ct)
    (edhat : dhat = cs / (sv * ct * (1 + sv * rr * cr) + (1 + sv * rr * cs) / (rp + sv * lp)))
    (edopen : dopen = cs / (sv * ct * (1 + sv * rr * cr)))
    (eghat : ghat = (1 + sv * rr * cs) / (sv * ct * (1 + sv * rr * cr))) :
    dhat = dopen - ghat * dhat / (rp + sv * lp) := by
  subst eghat edopen edhat ecr ect
  field_simp
  ring

/-- For the droop without supply, (cs/ct)·(1 − exp(−tv/(rr·cr))), the switch current, given by cd·v0 times the droop's time derivative, equals (v0/rr)·exp(−tv/(rr·cr)) at positive times. -/
theorem switch_current_from_exponential_droop (cd cs v0 rr tv ct cr : ℝ) (hcd : 0 < cd) (hcs : 0 < cs) (hv0 : 0 < v0) (hrr : 0 < rr)
    (htv : 0 < tv) (ect : ct = cd + cs) (ecr : cr = cd * cs / ct) :
    cd * v0 * deriv (fun tv ↦ cs / (cd + cs) * (1 - exp ((-tv) / (rr * (cd * cs / (cd + cs)))))) tv = v0 / rr * exp ((-tv) / (rr * cr)) := by
  subst ecr ect
  have hder : HasDerivAt (fun tv ↦ cs / (cd + cs) * (1 - exp ((-tv) / (rr * (cd * cs / (cd + cs)))))) _ tv :=
    (((hasDerivAt_id' _).fun_neg.div_const (rr * (cd * cs / (cd + cs)))).exp.const_sub 1).const_mul (cs / (cd + cs))
  rw [hder.deriv]
  field_simp

/-- With τ = rr·cr, the droop's transform with supply, taken at the Laplace variable pp/τ, equals ds·τ·(pp + ρ) divided by the cubic pp·(pp + 1)·(pp + ρ) + ε·(1 + k·pp). Here ρ = rp·τ/lp, ε = τ²/(lp·ct) and k = ct/cd. -/
theorem droop_transform_in_dimensionless_form (cd cs rr lp rp pp ct cr ds : ℝ) (hcd : 0 < cd) (hcs : 0 < cs) (hrr : 0 < rr)
    (hlp : 0 < lp) (hrp : 0 < rp) (hpp : 0 < pp) (ect : ct = cd + cs)
    (ecr : cr = cd * cs / ct) (eds : ds = cs / ct) :
    cs / (pp / (rr * cr) * (cd + cs) * (1 + pp / (rr * cr) * rr * (cd * cs / (cd + cs))) + (1 + pp / (rr * cr) * rr * cs) / (rp + pp / (rr * cr) * lp)) = ds * rr * cr * (pp + rp * rr * cr / lp) / (pp * (pp + 1) * (pp + rp * rr * cr / lp) + (rr * cr) ^ 2 / (lp * ct) * (1 + ct / cd * pp)) := by
  subst eds ecr ect
  field_simp
  ring

end ChargeSharingDroopOfAReservoir
